import Mathlib

/-!
# Golden-rule rates and net current between the levels of a damped harmonic bond

A bond is modelled as a harmonic oscillator of angular frequency ω₀, coupled linearly to a bath at temperature T. Its level populations pₙ are assumed to obey a master equation with the golden-rule rates uₙ = g·n̄·(n + 1) for n → n + 1 and dₙ = g·(n̄ + 1)·n for n → n − 1. Here g is the energy relaxation rate, θ = ħω₀/(k_B·T), and n̄ = 1/(exp θ − 1) is the thermal occupation number.

In the theorems, t is θ, gs is g, ns is the level number n, pa is the population pₙ of level n, and pb is the population pₙ₊₁ of level n + 1. All five are taken as positive real numbers. The theorems are algebraic identities in which uₙ, dₙ and n̄ are written out.
-/

open Real

namespace GoldenRuleRatesAndNetCurrent

/-- The upward rate minus the downward rate out of level n is uₙ − dₙ = −g·(n − n̄). -/
theorem upward_minus_downward_rate (t gs ns : ℝ) (ht : 0 < t) (hgs : 0 < gs) (hns : 0 < ns) (hne : exp t - 1 ≠ 0) :
    gs * (ns + 1) / (exp t - 1) - gs * (1 / (exp t - 1) + 1) * ns = (-gs) * (ns - 1 / (exp t - 1)) := by
  ring

/-- The net current from level n to level n + 1, uₙ·pₙ − dₙ₊₁·pₙ₊₁, equals g·n̄·(n + 1)·(pₙ − exp(θ)·pₙ₊₁). -/
theorem net_current_between_adjacent_levels (t gs ns pa pb : ℝ) (ht : 0 < t) (hgs : 0 < gs) (hns : 0 < ns) (hpa : 0 < pa)
    (hpb : 0 < pb) (hne : exp t - 1 ≠ 0) :
    gs * (ns + 1) * pa / (exp t - 1) - gs * (1 / (exp t - 1) + 1) * (ns + 1) * pb = gs * (ns + 1) * (pa - exp t * pb) / (exp t - 1) := by
  field_simp
  ring

end GoldenRuleRatesAndNetCurrent
